import Mathlib

/-!
# Read current ratio and row count of a gain-cell bitline

A read bitline at fixed voltage V_B carries the current of one selected gain cell plus the leakage of all unselected cells. In an unselected cell, a select and a storage transistor in series conduct in weak inversion. kap is the current prefactor of the storage transistor divided by that of the select transistor, and w = exp(−V_B/V_T) with the thermal voltage V_T.

A selected cell draws at least i1 when it stores a one and at most i0 when it stores a zero. Each unselected cell leaks at most iu and at least il, where il is zero unless a lower limit is guaranteed. L is a total leakage taken as equal in both reads. mm is the required ratio of the smallest bitline current for a one to the largest for a zero. Row counts are treated as real numbers, before rounding.
-/

open Real

namespace ReadCurrentRatioAndRowCount

/-- If exp(−x/V_T) at the internal node voltage x is (kap + w)/(1 + kap), it exceeds w by kap/(1 + kap) times 1 − w. This difference is the cell's leakage divided by the prefactor of the select transistor. -/
theorem unselected_cell_leakage_fraction (kap w : ℝ) (hkap : 0 < kap) (hw : 0 < w) :
    (kap + w) / (1 + kap) - w = kap * (1 - w) / (1 + kap) := by
  field_simp
  ring

/-- With 1 + (i1/mm − i0)/iu rows, the ratio of the one-current without leakage to the zero-current with full leakage is exactly mm. -/
theorem worst_case_ratio_at_row_limit (i1 i0 iu mm : ℝ) (hi1 : 0 < i1) (hi0 : 0 < i0) (hiu : 0 < iu) (hmm : 0 < mm)
    (hne : i0 + (1 + (i1 / mm - i0) / iu - 1) * iu ≠ 0) :
    i1 / (i0 + (1 + (i1 / mm - i0) / iu - 1) * iu) = mm := by
  grind

/-- When the same leakage L is added to the currents i1 and i0, the derivative of their ratio with respect to L is −(i1 − i0)/(i0 + L)². -/
theorem deriv_current_ratio_equal_leakage (i1 i0 L : ℝ) (hi1 : 0 < i1) (hi0 : 0 < i0) (hL : 0 < L) :
    deriv (fun L ↦ (i1 + L) / (i0 + L)) L = (-(i1 - i0)) / (i0 + L) ^ 2 := by
  have hder : HasDerivAt (fun L ↦ (i1 + L) / (i0 + L)) _ L :=
    ((hasDerivAt_id' _).const_add i1).fun_div ((hasDerivAt_id' _).const_add i0) (by positivity)
  rw [hder.deriv]
  ring

/-- With 1 + (i1 − mm·i0)/(mm·iu − il) rows, the bitline current for a one with leakage il per unselected cell is exactly mm times the current for a zero with leakage iu per unselected cell. -/
theorem worst_case_ratio_at_row_limit_with_minimum_leakage (i1 i0 iu il mm : ℝ) (hi1 : 0 < i1) (hi0 : 0 < i0) (hiu : 0 < iu) (hil : 0 < il)
    (hmm : 0 < mm) (hne : i0 + (1 + (i1 - mm * i0) / (mm * iu - il) - 1) * iu ≠ 0)
    (hne1 : mm * iu - il ≠ 0) :
    (i1 + (1 + (i1 - mm * i0) / (mm * iu - il) - 1) * il) / (i0 + (1 + (i1 - mm * i0) / (mm * iu - il) - 1) * iu) = mm := by
  grind

/-- The derivative of the row limit 1 + (i1/mm − i0)/iu with respect to the one-current i1 is 1/(mm·iu). -/
theorem deriv_row_limit_wrt_one_current (i1 i0 iu mm : ℝ) (hi1 : 0 < i1) (hi0 : 0 < i0) (hiu : 0 < iu) (hmm : 0 < mm) :
    deriv (fun i1 ↦ 1 + (i1 / mm - i0) / iu) i1 = 1 / (mm * iu) := by
  have hder : HasDerivAt (fun i1 ↦ 1 + (i1 / mm - i0) / iu) _ i1 :=
    ((((hasDerivAt_id' _).div_const mm).sub_const i0).div_const iu).const_add 1
  rw [hder.deriv]
  ring

end ReadCurrentRatioAndRowCount
